import Mathlib

/-!
# Apparent order and curvature of the silicon pressure in a chlorine-bearing gas

Solid silicon at fixed temperature and activity is in equilibrium with an ideal gas containing Cl₂ at partial pressure p. Put s = ln(p/p°), with p° the standard pressure. For three chlorides with one silicon atom each, n1, n2, n3 are the orders (Cl₂ molecules consumed per molecule formed). Their partial pressures e1, e2, e3 are taken as e1 = b1·exp(n1·s), and likewise for the others; the positive constants b1, b2, b3 are their pressures at p = p°. Zs = e1 + e2 + e3 is the total silicon pressure, and M1 is the mean order, weighted by the fractions e1/Zs, e2/Zs, e3/Zs.

For a vapour of SiCl₂ and SiCl₄ alone (orders 1 and 2), u > 0 is the pressure ratio p(SiCl₄)/p(SiCl₂). The curvature, meaning the second derivative of the logarithm of the total silicon pressure with respect to s, is then taken as u/(1 + u)².
-/

open Real

namespace ApparentOrderAndCurvatureOfThe

/-- For three species, the derivative of the logarithm of the total silicon pressure with respect to s equals the mean order M1. -/
theorem apparent_order_eq_mean_order (s n1 n2 n3 b1 b2 b3 e1 e2 e3 Zs M1 : ℝ) (hb1 : 0 < b1) (hb2 : 0 < b2) (hb3 : 0 < b3)
    (ee1 : e1 = b1 * exp (n1 * s)) (ee2 : e2 = b2 * exp (n2 * s))
    (ee3 : e3 = b3 * exp (n3 * s)) (eZs : Zs = e1 + e2 + e3)
    (eM1 : M1 = (n1 * e1 + n2 * e2 + n3 * e3) / Zs) :
    deriv (fun s ↦ log (b1 * exp (n1 * s) + b2 * exp (n2 * s) + b3 * exp (n3 * s))) s = M1 := by
  subst eM1 eZs ee3 ee2 ee1
  have hder : HasDerivAt (fun s ↦ log (b1 * exp (n1 * s) + b2 * exp (n2 * s) + b3 * exp (n3 * s))) _ s :=
    (((((hasDerivAt_id' _).const_mul n1).exp.const_mul b1).fun_add (((hasDerivAt_id' _).const_mul n2).exp.const_mul b2)).fun_add (((hasDerivAt_id' _).const_mul n3).exp.const_mul b3)).log (by positivity)
  rw [hder.deriv]
  ring

/-- For three species, the derivative of the fraction e1/Zs of the first species with respect to s equals that fraction times n1 − M1, the difference between its order and the mean order. -/
theorem fraction_deriv_eq_excess_order_mul_fraction (s n1 n2 n3 b1 b2 b3 e1 e2 e3 Zs M1 : ℝ) (hb1 : 0 < b1) (hb2 : 0 < b2) (hb3 : 0 < b3)
    (ee1 : e1 = b1 * exp (n1 * s)) (ee2 : e2 = b2 * exp (n2 * s))
    (ee3 : e3 = b3 * exp (n3 * s)) (eZs : Zs = e1 + e2 + e3)
    (eM1 : M1 = (n1 * e1 + n2 * e2 + n3 * e3) / Zs) :
    deriv (fun s ↦ b1 * exp (n1 * s) / (b1 * exp (n1 * s) + b2 * exp (n2 * s) + b3 * exp (n3 * s))) s = (n1 - M1) * e1 / Zs := by
  subst eM1 eZs ee3 ee2 ee1
  have hder : HasDerivAt (fun s ↦ b1 * exp (n1 * s) / (b1 * exp (n1 * s) + b2 * exp (n2 * s) + b3 * exp (n3 * s))) _ s :=
    (((hasDerivAt_id' _).const_mul n1).exp.const_mul b1).fun_div (((((hasDerivAt_id' _).const_mul n1).exp.const_mul b1).fun_add (((hasDerivAt_id' _).const_mul n2).exp.const_mul b2)).fun_add (((hasDerivAt_id' _).const_mul n3).exp.const_mul b3)) (by positivity)
  rw [hder.deriv]
  field_simp

/-- The difference between 1/4 and the two-species curvature u/(1 + u)² equals the square (1 − u)²/[4(1 + u)²]. -/
theorem quarter_sub_two_species_curvature_eq_square (u : ℝ) (hu : 0 < u) :
    1 / 4 - u / (1 + u) ^ 2 = (1 - u) ^ 2 / (4 * (1 + u) ^ 2) := by
  field_simp
  ring

/-- The derivative of the two-species curvature u/(1 + u)² with respect to the pressure ratio u is (1 − u)/(1 + u)³. -/
theorem two_species_curvature_deriv_in_pressure_ratio (u : ℝ) (hu : 0 < u) :
    deriv (fun u ↦ u / (1 + u) ^ 2) u = (1 - u) / (1 + u) ^ 3 := by
  have hder : HasDerivAt (fun u ↦ u / (1 + u) ^ 2) _ u :=
    (hasDerivAt_id' _).fun_div (((hasDerivAt_id' _).const_add 1).fun_pow 2) (by positivity)
  rw [hder.deriv]
  field_simp
  ring

/-- The two-species curvature takes the same value at the pressure ratios u and 1/u. -/
theorem two_species_curvature_same_at_reciprocal_ratio (u : ℝ) (hu : 0 < u) :
    1 / u / (1 + 1 / u) ^ 2 = u / (1 + u) ^ 2 := by
  field_simp
  ring

end ApparentOrderAndCurvatureOfThe
